import Mathlib

/-!
# Strong-coupling Jahn-Teller polaron: vacuum overlap and radial correction

An e_g electron on a model site in CaMnO₃ couples linearly, with equal strength g, to two harmonic distortion modes of equal frequency Ω (ħ = 1). The dimensionless radius in the plane of the two distortions is x, and y = √2 g/Ω is the radius at which the lower-branch oscillator is centred.

At strong coupling the lower-branch radial function, which includes a factor √x, is proportional to exp(−(x − y)²/2) at leading order. The phonon vacuum is proportional to exp(−x²/2). The term 1/(8x²), the mean centrifugal term in units of Ω, changes the lower-branch function by a factor 1 + w(x). To first order in this term, and with the second derivative of w dropped, w obeys (x − y) w′(x) = 1/(8y²) − 1/(8x²), where the prime is the derivative with respect to x.
-/

open Real

namespace StrongCouplingJahnTellerPolaronVacuum

/-- The negated exponents of the phonon vacuum and of the leading lower-branch function, x²/2 and (x − y)²/2, add up to (x − y/2)² + y²/4. Their product is thus a Gaussian centred at y/2 times the constant factor exp(−y²/4). -/
theorem vacuum_overlap_exponent_complete_square (x y : ℝ) (hx : 0 < x) (hy : 0 < y) :
    x ^ 2 / 2 + (x - y) ^ 2 / 2 = (x - y / 2) ^ 2 + y ^ 2 / 4 := by
  ring

/-- The function w(x) = [ln(x/y) + 1 − y/x]/(8y²) satisfies the first-order equation (x − y) w′(x) = 1/(8y²) − 1/(8x²) at every positive radius x. -/
theorem radial_correction_satisfies_first_order_equation (x y : ℝ) (hx : 0 < x) (hy : 0 < y) :
    (x - y) * deriv (fun x ↦ (log (x / y) + 1 - y / x) / (8 * y ^ 2)) x = 1 / (8 * y ^ 2) - 1 / (8 * x ^ 2) := by
  have hder : HasDerivAt (fun x ↦ (log (x / y) + 1 - y / x) / (8 * y ^ 2)) _ x :=
    (((((hasDerivAt_id' _).div_const y).log (by positivity)).add_const 1).fun_sub ((hasDerivAt_const _ y).fun_div (hasDerivAt_id' _) (by positivity))).div_const (8 * y ^ 2)
  rw [hder.deriv]
  field_simp
  ring

end StrongCouplingJahnTellerPolaronVacuum
